# A Majorana braid that acts as a controlled-Z gate at even total parity

In a state-vector simulation of six ideal Majorana modes, written in a joint eigenbasis of three disjoint pair parities, exchanges in two of the pairs and an inverse exchange in the third can be replaced by a single diagonal update. Take operators \(g_0,\dots,g_5\) that are self-adjoint, square to one and anticommute pairwise, and write

\[
Z_1=i g_0g_1,\quad Z_2=i g_4g_5,\quad Z_3=i g_2g_3,\quad P=Z_1Z_2Z_3,\quad U_{ab}=\frac{1+g_bg_a}{\sqrt2}.
\]

Even total parity means \(P=1\) here. On a vector with \(P=1\), \(Z_1=(-1)^a\) and \(Z_2=(-1)^b\), where \(a,b\in\{0,1\}\), the product \(U_{01}U_{45}U_{23}^*\) multiplies the amplitude by \(e^{i\pi/4}(-1)^{ab}\). As an operator identity,

\[
U_{01}U_{45}U_{23}^*(1+P)=e^{i\pi/4}\,\tfrac12(1+Z_1+Z_2-Z_1Z_2)(1+P).
\]

## Expanding three quarter turns

Each pair parity squares to one:

\[
(i g_ag_b)^2=-g_ag_bg_ag_b=g_a^2g_b^2=1 .
\]

Moving an outside operator \(g_e\) through \(g_ag_b\) costs two sign changes, so parities of disjoint pairs commute.

Since \(g_bg_a=-g_ag_b=i(i g_ag_b)\), the exchanges are \(U_{01}=(1+iZ_1)/\sqrt2\) and \(U_{45}=(1+iZ_2)/\sqrt2\). Taking the adjoint reverses the product \(g_3g_2\), which gives \(U_{23}^*=(1+g_2g_3)/\sqrt2=(1-iZ_3)/\sqrt2\).

The total parity ties \(Z_3\) to the other two. From \(Z_3P=Z_1Z_2\) and \(Z_1Z_2P=Z_3\),

\[
Z_3(1\pm P)=Z_3\pm Z_1Z_2=\pm Z_1Z_2(1\pm P).
\]

At even parity \(Z_3\) may therefore be replaced by \(Z_1Z_2\), and the three numerators become

\[
\begin{aligned}
&(1+iZ_1+iZ_2-Z_1Z_2)(1-iZ_1Z_2)\\
&\quad=1+iZ_1+iZ_2-Z_1Z_2-iZ_1Z_2+Z_2+Z_1+i\\
&\quad=(1+i)(1+Z_1+Z_2-Z_1Z_2).
\end{aligned}
\]

The prefactor is \((1+i)/(2\sqrt2)=\tfrac12e^{i\pi/4}\), which proves the identity. At odd parity the last factor is \(1+iZ_1Z_2\), and the same expansion gives \((1-i)(1-Z_1-Z_2-Z_1Z_2)\). The phase is then \(e^{-i\pi/4}\), and both arguments of the gate change sign.

On the joint eigenvectors, \(\tfrac12\big(1+(-1)^a+(-1)^b-(-1)^{a+b}\big)=(-1)^{ab}\). If the second qubit is frozen at \(Z_2=1\), the gate reduces to the identity; at \(Z_2=-1\) it reduces to \(Z_1\).

## The operators and their algebra in Lean

The operators live in a complex algebra `A`, with no assumption of finite dimension. The notation `r₂` stands for \(\sqrt2\) as a complex number.

```lean
import Mathlib

open Matrix
open scoped Kronecker

namespace MajoranaControlledZ

noncomputable section

local notation "r₂" => ((Real.sqrt 2 : ℝ) : ℂ)

variable {A : Type*} [Ring A] [Algebra ℂ A]
```

The indices of `Fin 6` run from 0 to 5, as in the formulas above; comments in the code that write `U12 U56 U34*` count from one. The sign convention for a pair parity is \(+i g_ag_b\). With \(-i g_ag_b\) instead, the product of the three parities changes sign, and the names even and odd are exchanged.

```lean
/-- The parity `i g_a g_b` of a pair of Majorana operators. -/
def pairParity (g : Fin 6 → A) (a b : Fin 6) : A := Complex.I • (g a * g b)
```

The exchange operator is taken as a definition. It represents an ideal exchange of two zero modes; the motion that would produce it, energy splittings and errors are not modelled.

```lean
/-- The exchange operator `U_ab = (1 + g_b g_a)/√2`. -/
def braid (g : Fin 6 → A) (a b : Fin 6) : A := r₂⁻¹ • (1 + g b * g a)
```

The total parity multiplies the outer pairs first and the middle pair last.

```lean
/-- The total parity `P = Z1 Z2 Z3`, where `Z1`, `Z2`, `Z3` are the parities of the first,
last and middle pair. -/
def totalParity (g : Fin 6 → A) : A :=
  pairParity g 0 1 * pairParity g 4 5 * pairParity g 2 3
```

The gate is a polynomial in two operators. When they are the Pauli \(Z\) operators of two different qubits, it is the usual controlled-Z.

```lean
/-- The controlled-Z expression `(1 + z + w - z w)/2` in two operators `z` and `w`. -/
def controlledZ (z w : A) : A := (1 / 2 : ℂ) • (1 + z + w - z * w)
```

The operation `star` is the adjoint. The three fields of `IsMajorana` are the three assumptions on the \(g_i\).

```lean
variable [StarRing A]

/-- Six Majorana operators: self-adjoint, squaring to one, mutually anticommuting. -/
structure IsMajorana {A : Type*} [Ring A] [StarRing A] (g : Fin 6 → A) : Prop where
  selfAdj : ∀ i, star (g i) = g i
  sq : ∀ i, g i * g i = 1
  anti : ∀ i j, i ≠ j → g i * g j = -(g j * g i)
```

The braid combines two exchanges with the adjoint of a third.

```lean
/-- The braid `U12 U56 U34*`: exchanges in the outer pairs and an inverse-sense exchange
in the middle pair. -/
def braidGate (g : Fin 6 → A) : A := braid g 0 1 * braid g 4 5 * star (braid g 2 3)
```

## Parities and the sector constraint

The first lemma moves one operator past its partner and collects \(i^2=-1\).

```lean
/-- The parity of a pair of distinct Majorana operators squares to one. -/
theorem pairParity_sq {g : Fin 6 → A} (h : IsMajorana g) {a b : Fin 6} (hab : a ≠ b) :
    pairParity g a b * pairParity g a b = 1 := by
  have key : g a * g b * (g a * g b) = -1 := by
    calc g a * g b * (g a * g b) = g a * (g b * g a) * g b := by simp only [mul_assoc]
      _ = g a * (-(g a * g b)) * g b := by rw [h.anti b a hab.symm]
      _ = -((g a * g a) * (g b * g b)) := by noncomm_ring
      _ = -1 := by rw [h.sq, h.sq, one_mul]
  simp only [pairParity, smul_mul_assoc, mul_smul_comm, smul_smul, Complex.I_mul_I, key]
  simp
```

For disjoint pairs, `key` carries a single outside operator through a pair, and `hcd` applies it twice.

```lean
/-- Parities of disjoint pairs commute. -/
theorem pairParity_comm {g : Fin 6 → A} (h : IsMajorana g) {a b c d : Fin 6}
    (hac : a ≠ c) (had : a ≠ d) (hbc : b ≠ c) (hbd : b ≠ d) :
    pairParity g a b * pairParity g c d = pairParity g c d * pairParity g a b := by
  -- a pair commutes with every Majorana operator outside it
  have key : ∀ e, a ≠ e → b ≠ e → g a * g b * g e = g e * (g a * g b) := by
    intro e hae hbe
    calc g a * g b * g e = g a * (g b * g e) := mul_assoc _ _ _
      _ = g a * (-(g e * g b)) := by rw [h.anti b e hbe]
      _ = -(g a * g e) * g b := by noncomm_ring
      _ = -(-(g e * g a)) * g b := by rw [h.anti a e hae]
      _ = g e * (g a * g b) := by rw [neg_neg, mul_assoc]
  have hcd : g a * g b * (g c * g d) = g c * g d * (g a * g b) := by
    rw [← mul_assoc, key c hac hbc, mul_assoc, key d had hbd, ← mul_assoc]
  simp only [pairParity, smul_mul_assoc, mul_smul_comm, hcd]
```

The constraint is proved for any three commuting operators that square to one. Here `h1` and `h2` are \(Z_3P=Z_1Z_2\) and \(Z_1Z_2P=Z_3\).

```lean
/-- On the sector of even total parity `Z3` acts as `Z1 Z2`, on the odd sector as `-Z1 Z2`. -/
theorem parity_constraint {g : Fin 6 → A} (h : IsMajorana g) :
    pairParity g 2 3 * (1 + totalParity g)
        = pairParity g 0 1 * pairParity g 4 5 * (1 + totalParity g) ∧
    pairParity g 2 3 * (1 - totalParity g)
        = -(pairParity g 0 1 * pairParity g 4 5 * (1 - totalParity g)) := by
  have key : ∀ z w y : A, z * z = 1 → w * w = 1 → y * y = 1 → z * w = w * z →
      z * y = y * z → w * y = y * w →
      y * (1 + z * w * y) = z * w * (1 + z * w * y) ∧
      y * (1 - z * w * y) = -(z * w * (1 - z * w * y)) := by
    intro z w y hz hw hy hzw hzy hwy
    have h1 : y * (z * w * y) = z * w := by
      calc y * (z * w * y) = (y * z) * w * y := by simp only [mul_assoc]
        _ = z * (y * w) * y := by rw [← hzy]; simp only [mul_assoc]
        _ = z * w * (y * y) := by rw [← hwy]; simp only [mul_assoc]
        _ = z * w := by rw [hy, mul_one]
    have h2 : z * w * (z * w * y) = y := by
      calc z * w * (z * w * y) = z * (w * z) * w * y := by simp only [mul_assoc]
        _ = (z * z) * (w * w) * y := by rw [← hzw]; simp only [mul_assoc]
        _ = y := by rw [hz, hw, one_mul, one_mul]
    constructor
    · rw [mul_add, mul_add, h1, h2, mul_one, mul_one]; abel
    · rw [mul_sub, mul_sub, h1, h2, mul_one, mul_one]; abel
  exact key _ _ _ (pairParity_sq h (by decide)) (pairParity_sq h (by decide))
    (pairParity_sq h (by decide))
    (pairParity_comm h (by decide) (by decide) (by decide) (by decide))
    (pairParity_comm h (by decide) (by decide) (by decide) (by decide))
    (pairParity_comm h (by decide) (by decide) (by decide) (by decide))
```

## Expansion and phase

The identities `e1` to `e3` reduce repeated factors and `e4` multiplies out the first two brackets. Then `match_scalars` compares the coefficients of \(1\), \(z\), \(w\) and \(zw\), for both signs of the last factor.

```lean
omit [StarRing A] in
/-- Expansion of `(1 + iz)(1 + iw)(1 ∓ izw)` for commuting `z`, `w` that square to one. -/
theorem quarter_turns {z w : A} (hz : z * z = 1) (hw : w * w = 1) (hzw : z * w = w * z) :
    (1 + Complex.I • z) * (1 + Complex.I • w) * (1 - Complex.I • (z * w))
        = (1 + Complex.I) • (1 + z + w - z * w) ∧
    (1 + Complex.I • z) * (1 + Complex.I • w) * (1 + Complex.I • (z * w))
        = (1 - Complex.I) • (1 + -z + -w - -z * -w) := by
  have e1 : z * (z * w) = w := by rw [← mul_assoc, hz, one_mul]
  have e2 : w * (z * w) = z := by rw [hzw, ← mul_assoc, hw, one_mul]
  have e3 : z * w * (z * w) = 1 := by rw [mul_assoc, e2, hz]
  have e4 : (1 + Complex.I • z) * (1 + Complex.I • w)
      = 1 + Complex.I • z + Complex.I • w - z * w := by
    simp only [add_mul, mul_add, one_mul, mul_one, smul_mul_assoc, mul_smul_comm]
    match_scalars <;> first
      | ring1
      | linear_combination Complex.I_mul_I
  rw [e4]
  constructor <;>
  · simp only [add_mul, sub_mul, mul_add, mul_sub, one_mul, mul_one, smul_mul_assoc,
      mul_smul_comm, e1, e2, e3, neg_mul_neg]
    -- compare coefficients, using `I * I = -1` where it is needed
    match_scalars <;> first
      | ring1
      | linear_combination Complex.I_mul_I
      | linear_combination (-1 : ℂ) * Complex.I_mul_I
```

The scalar lemma evaluates \(\cos(\pi/4)\) and \(\sin(\pi/4)\) and uses \(\sqrt2\,\sqrt2=2\).

```lean
/-- The scalar prefactors of the braid are the phases `exp(±iπ/4)`, up to a factor one half. -/
theorem braid_phase :
    r₂⁻¹ * r₂⁻¹ * r₂⁻¹ * (1 + Complex.I)
        = Complex.exp (((Real.pi / 4 : ℝ) : ℂ) * Complex.I) * (1 / 2) ∧
    r₂⁻¹ * r₂⁻¹ * r₂⁻¹ * (1 - Complex.I)
        = Complex.exp (((-(Real.pi / 4) : ℝ) : ℂ) * Complex.I) * (1 / 2) := by
  have hr : r₂ * r₂ = 2 := by
    rw [← Complex.ofReal_mul, Real.mul_self_sqrt (by norm_num)]; norm_num
  have hi : r₂⁻¹ = r₂ / 2 := inv_eq_of_mul_eq_one_right (by linear_combination hr / 2)
  rw [hi]
  constructor
  · rw [Complex.exp_mul_I, ← Complex.ofReal_cos, ← Complex.ofReal_sin,
      Real.cos_pi_div_four, Real.sin_pi_div_four]
    simp only [Complex.ofReal_div, Complex.ofReal_ofNat]
    linear_combination (1 + Complex.I) * r₂ / 8 * hr
  · rw [Complex.exp_mul_I, ← Complex.ofReal_cos, ← Complex.ofReal_sin, Real.cos_neg,
      Real.sin_neg, Real.cos_pi_div_four, Real.sin_pi_div_four]
    simp only [Complex.ofReal_neg, Complex.ofReal_div, Complex.ofReal_ofNat]
    linear_combination (1 - Complex.I) * r₂ / 8 * hr
```

`StarModule` makes the adjoint conjugate complex scalars. The step `hU` rewrites the exchanges in terms of parities, and `hS` uses this property to do the same for the adjoint.

```lean
variable [StarModule ℂ A]

/-- The braid written through the three pair parities. -/
theorem braidGate_eq {g : Fin 6 → A} (h : IsMajorana g) :
    braidGate g = (r₂⁻¹ * r₂⁻¹ * r₂⁻¹) • ((1 + Complex.I • pairParity g 0 1) *
      (1 + Complex.I • pairParity g 4 5) * (1 - Complex.I • pairParity g 2 3)) := by
  have hU : ∀ a b, a ≠ b → braid g a b = r₂⁻¹ • (1 + Complex.I • pairParity g a b) := by
    intro a b hab
    rw [braid, pairParity, h.anti b a hab.symm, smul_smul, Complex.I_mul_I, neg_one_smul]
  have hc : star (r₂⁻¹) = r₂⁻¹ := by simp
  have hS : star (braid g 2 3) = r₂⁻¹ • (1 - Complex.I • pairParity g 2 3) := by
    rw [braid, pairParity, star_smul, hc, star_add, star_one, star_mul, h.selfAdj, h.selfAdj,
      smul_smul, Complex.I_mul_I, neg_one_smul, sub_neg_eq_add]
  rw [braidGate, hU 0 1 (by decide), hU 4 5 (by decide), hS]
  simp only [smul_mul_assoc, mul_smul_comm, smul_smul, mul_assoc]
```

## The gate in each parity sector

The factor \(1+P\) is twice the projector onto the even sector. The step `hs` replaces \(Z_3\) next to it, after which the expansion and the phase lemma finish the proof.

```lean
/-- On the sector of even total parity the braid `U12 U56 U34*` equals `exp(iπ/4)` times the
controlled-Z gate of `Z1` and `Z2`. -/
theorem braidGate_even {g : Fin 6 → A} (h : IsMajorana g) :
    braidGate g * (1 + totalParity g)
      = Complex.exp (((Real.pi / 4 : ℝ) : ℂ) * Complex.I) •
        (controlledZ (pairParity g 0 1) (pairParity g 4 5) * (1 + totalParity g)) := by
  -- replace `Z3` by `Z1 Z2` next to the projector
  have hs : (1 - Complex.I • pairParity g 2 3) * (1 + totalParity g)
      = (1 - Complex.I • (pairParity g 0 1 * pairParity g 4 5)) * (1 + totalParity g) := by
    simp only [sub_mul, smul_mul_assoc, one_mul, (parity_constraint h).1]
  rw [braidGate_eq h, smul_mul_assoc, mul_assoc _ (1 - Complex.I • pairParity g 2 3) _, hs,
    ← mul_assoc, (quarter_turns (pairParity_sq h (by decide)) (pairParity_sq h (by decide))
      (pairParity_comm h (by decide) (by decide) (by decide) (by decide))).1,
    smul_mul_assoc, smul_smul, braid_phase.1, controlledZ, smul_mul_assoc, smul_smul]
```

The odd case follows the same route with the other half of each lemma.

```lean
/-- On the sector of odd total parity the same braid equals `exp(-iπ/4)` times the
controlled-Z gate of `-Z1` and `-Z2`. -/
theorem braidGate_odd {g : Fin 6 → A} (h : IsMajorana g) :
    braidGate g * (1 - totalParity g)
      = Complex.exp (((-(Real.pi / 4) : ℝ) : ℂ) * Complex.I) •
        (controlledZ (-pairParity g 0 1) (-pairParity g 4 5) * (1 - totalParity g)) := by
  have hs : (1 - Complex.I • pairParity g 2 3) * (1 - totalParity g)
      = (1 + Complex.I • (pairParity g 0 1 * pairParity g 4 5)) * (1 - totalParity g) := by
    rw [sub_mul, add_mul, smul_mul_assoc, smul_mul_assoc, (parity_constraint h).2, smul_neg,
      sub_neg_eq_add]
  rw [braidGate_eq h, smul_mul_assoc, mul_assoc _ (1 - Complex.I • pairParity g 2 3) _, hs,
    ← mul_assoc, (quarter_turns (pairParity_sq h (by decide)) (pairParity_sq h (by decide))
      (pairParity_comm h (by decide) (by decide) (by decide) (by decide))).2,
    smul_mul_assoc, smul_smul, braid_phase.2, controlledZ, smul_mul_assoc, smul_smul]
```

For states, `V` is any complex vector space on which `A` acts compatibly; no inner product or normalisation is needed. In this theorem `a` and `b` are bits, not mode labels. The proof applies the even-sector identity to `v`, where \(1+P\) acts as 2, and divides by that factor.

```lean
/-- A state of even total parity with `Z1 = (-1)^a` and `Z2 = (-1)^b` is multiplied by
`exp(iπ/4) (-1)^(ab)` under the braid. -/
theorem braidGate_on_state {V : Type*} [AddCommGroup V] [Module ℂ V] [Module A V]
    [IsScalarTower ℂ A V] {g : Fin 6 → A} (h : IsMajorana g) (a b : Fin 2) (v : V)
    (h1 : pairParity g 0 1 • v = ((-1 : ℂ) ^ (a : ℕ)) • v)
    (h2 : pairParity g 4 5 • v = ((-1 : ℂ) ^ (b : ℕ)) • v)
    (hP : totalParity g • v = v) :
    braidGate g • v = (Complex.exp (((Real.pi / 4 : ℝ) : ℂ) * Complex.I) *
      (-1 : ℂ) ^ ((a : ℕ) * (b : ℕ))) • v := by
  have hs : ∀ a b : Fin 2, (-1 : ℂ) ^ ((a : ℕ) * (b : ℕ)) = (1 / 2) *
      (1 + (-1) ^ (a : ℕ) + (-1) ^ (b : ℕ) - (-1) ^ (b : ℕ) * (-1) ^ (a : ℕ)) := by
    intro a b
    fin_cases a <;> fin_cases b <;> norm_num
  have hcz : controlledZ (pairParity g 0 1) (pairParity g 4 5) • v
      = ((-1 : ℂ) ^ ((a : ℕ) * (b : ℕ))) • v := by
    rw [controlledZ, smul_assoc, sub_smul, add_smul, add_smul, one_smul, mul_smul, h2,
      smul_comm (pairParity g 0 1) ((-1 : ℂ) ^ (b : ℕ)) v, h1, hs a b]
    module
  -- apply the operator identity to the state, on which `1 + P` doubles
  have key := congrArg (fun x : A => x • v) (braidGate_even h)
  simp only [mul_smul, smul_assoc, add_smul, one_smul, hP, smul_add, hcz] at key
  generalize braidGate g • v = u at key ⊢
  linear_combination (norm := module) (1 / 2 : ℂ) • key
```

## Three spins that realise the algebra

The Pauli matrices supply a concrete example.

```lean
/-- The Pauli matrix `X`. -/
def pX : Matrix (Fin 2) (Fin 2) ℂ := !![0, 1; 1, 0]

/-- The Pauli matrix `Y`. -/
def pY : Matrix (Fin 2) (Fin 2) ℂ := !![0, -Complex.I; Complex.I, 0]

/-- The Pauli matrix `Z`. -/
def pZ : Matrix (Fin 2) (Fin 2) ℂ := !![1, 0; 0, -1]
```

The Jordan-Wigner strings of \(Z\) matrices make operators on different spins anticommute.

```lean
/-- The Jordan-Wigner form of six Majorana operators on three spins. -/
def jordanWigner : Fin 6 → Matrix (Fin 2 × Fin 2 × Fin 2) (Fin 2 × Fin 2 × Fin 2) ℂ :=
  ![pX ⊗ₖ 1, pY ⊗ₖ 1, pZ ⊗ₖ (pX ⊗ₖ 1), pZ ⊗ₖ (pY ⊗ₖ 1), pZ ⊗ₖ (pZ ⊗ₖ pX), pZ ⊗ₖ (pZ ⊗ₖ pY)]
```

The last theorem checks the Majorana relations from the Pauli multiplication table and finds \(P=-Z\otimes Z\otimes Z\). The even sector of this eight-dimensional space thus consists of the states with \(Z\otimes Z\otimes Z=-1\), and it has dimension four, enough for two qubits.

```lean
/-- The Jordan-Wigner matrices are six Majorana operators, and their total parity is
`-Z ⊗ Z ⊗ Z`. -/
theorem jordanWigner_witness : IsMajorana jordanWigner ∧
    totalParity jordanWigner = -(pZ ⊗ₖ (pZ ⊗ₖ pZ)) := by
  -- the Pauli multiplication table
  have table : pX * pX = 1 ∧ pY * pY = 1 ∧ pZ * pZ = 1 ∧ pX * pY = Complex.I • pZ ∧
      pY * pX = -(Complex.I • pZ) ∧ pY * pZ = Complex.I • pX ∧ pZ * pY = -(Complex.I • pX) ∧
      pZ * pX = Complex.I • pY ∧ pX * pZ = -(Complex.I • pY) := by
    refine ⟨?_, ?_, ?_, ?_, ?_, ?_, ?_, ?_, ?_⟩ <;> ext i j <;> fin_cases i <;> fin_cases j <;>
      simp [pX, pY, pZ, Matrix.mul_apply, Fin.sum_univ_succ]
  have adj : pXᴴ = pX ∧ pYᴴ = pY ∧ pZᴴ = pZ := by
    refine ⟨?_, ?_, ?_⟩ <;> ext i j <;> fin_cases i <;> fin_cases j <;>
      simp [pX, pY, pZ, Matrix.conjTranspose_apply]
  obtain ⟨xx, yy, zz, xy, yx, yz, zy, zx, xz⟩ := table
  obtain ⟨ax, ay, az⟩ := adj
  have nl : ∀ (M : Matrix (Fin 2) (Fin 2) ℂ) (N : Matrix (Fin 2 × Fin 2) (Fin 2 × Fin 2) ℂ),
      (-M) ⊗ₖ N = -(M ⊗ₖ N) := by
    intro M N; ext i j; simp [Matrix.kroneckerMap_apply]
  have nr : ∀ (M : Matrix (Fin 2) (Fin 2) ℂ) (N : Matrix (Fin 2 × Fin 2) (Fin 2 × Fin 2) ℂ),
      M ⊗ₖ (-N) = -(M ⊗ₖ N) := by
    intro M N; ext i j; simp [Matrix.kroneckerMap_apply]
  have nl' : ∀ M N : Matrix (Fin 2) (Fin 2) ℂ, (-M) ⊗ₖ N = -(M ⊗ₖ N) := by
    intro M N; ext i j; simp [Matrix.kroneckerMap_apply]
  have nr' : ∀ M N : Matrix (Fin 2) (Fin 2) ℂ, M ⊗ₖ (-N) = -(M ⊗ₖ N) := by
    intro M N; ext i j; simp [Matrix.kroneckerMap_apply]
  refine ⟨⟨?_, ?_, ?_⟩, ?_⟩
  · intro i
    fin_cases i <;> simp [jordanWigner, Matrix.star_eq_conjTranspose,
      Matrix.conjTranspose_kronecker, ax, ay, az]
  · intro i
    fin_cases i <;> simp [jordanWigner, ← Matrix.mul_kronecker_mul, xx, yy, zz]
  · intro i j hij
    fin_cases i <;> fin_cases j <;> first
      | exact absurd rfl hij
      | simp [jordanWigner, ← Matrix.mul_kronecker_mul, yy, zz, xy, yx, yz, zy, zx, xz,
          nl, nr, nl', nr', Matrix.smul_kronecker, Matrix.kronecker_smul]
  · simp [totalParity, pairParity, jordanWigner, ← Matrix.mul_kronecker_mul, xx, yy, zz, xy,
      nl, nr, nl', nr', Matrix.smul_kronecker, Matrix.kronecker_smul, smul_smul]

end

end MajoranaControlledZ
```

```lean
#print axioms MajoranaControlledZ.braidGate_even
-- 'MajoranaControlledZ.braidGate_even' depends on axioms: [propext, Classical.choice, Quot.sound]
#print axioms MajoranaControlledZ.braidGate_odd
-- 'MajoranaControlledZ.braidGate_odd' depends on axioms: [propext, Classical.choice, Quot.sound]
#print axioms MajoranaControlledZ.braidGate_on_state
-- 'MajoranaControlledZ.braidGate_on_state' depends on axioms: [propext, Classical.choice, Quot.sound]
```
